import Mathlib

/-!
# Wave moduli and bulk modulus of a cubic crystal

Plane sound waves travel through a cubic crystal, treated as a uniform, linear elastic continuum without static stress, damping or piezoelectric coupling. Axes 1, 2, 3 lie along the cube edges. In these axes the stress σ and the tensor strain ε obey σ₁₁ = C11 ε₁₁ + C12 (ε₂₂ + ε₃₃) and σ₁₂ = 2 C44 ε₁₂, and the other components follow by permuting the axes. This defines the elastic constants C11, C12 and C44. The number n1 is the component along axis 1 of the unit vector in the propagation direction. A wave modulus is the mass density times the square of the phase speed. PL, Pz and Pp are the wave moduli for propagation along [110] with displacement along [110], [001] and [1-10], respectively. The elastic constants and these three moduli are taken to be positive.
-/

open Real

namespace WaveModuliAndBulkModulusOf

/-- The first diagonal entry of the matrix whose eigenvalues are the wave moduli, C11 n1² + C44 (1 − n1²), equals the sum of C44, (C12 + C44) n1² and (C11 − C12 − 2 C44) n1². -/
theorem wave_matrix_first_diagonal_entry_eq (C11 C12 C44 n1 : ℝ) (hC11 : 0 < C11) (hC12 : 0 < C12) (hC44 : 0 < C44) :
    C11 * n1 ^ 2 + C44 * (1 - n1 ^ 2) = C44 + (C12 + C44) * n1 ^ 2 + (C11 - C12 - 2 * C44) * n1 ^ 2 := by
  ring

/-- With C11 = PL − Pz + Pp and C12 = PL − Pz − Pp inserted, the bulk modulus (C11 + 2 C12)/3 equals PL − Pz − Pp/3. -/
theorem bulk_modulus_from_110_wave_moduli (PL Pz Pp : ℝ) (hPL : 0 < PL) (hPz : 0 < Pz) (hPp : 0 < Pp) :
    (PL - Pz + Pp + 2 * (PL - Pz - Pp)) / 3 = PL - Pz - Pp / 3 := by
  ring

/-- The bulk modulus expression PL − Pz − Pp/3 minus the same expression with Pz and Pp exchanged equals 2 (Pp − Pz)/3. -/
theorem bulk_modulus_difference_on_exchanging_transverse_moduli (PL Pz Pp : ℝ) (hPL : 0 < PL) (hPz : 0 < Pz) (hPp : 0 < Pp) :
    PL - Pz - Pp / 3 - (PL - Pp - Pz / 3) = 2 * (Pp - Pz) / 3 := by
  ring

/-- The longitudinal wave modulus along [100], C11, minus the one along [110], (C11 + C12 + 2 C44)/2, equals (C11 − C12 − 2 C44)/2. -/
theorem longitudinal_modulus_100_sub_110 (C11 C12 C44 : ℝ) (hC11 : 0 < C11) (hC12 : 0 < C12) (hC44 : 0 < C44) :
    C11 - (C11 + C12 + 2 * C44) / 2 = (C11 - C12 - 2 * C44) / 2 := by
  ring

/-- The longitudinal wave modulus along [110], (C11 + C12 + 2 C44)/2, minus the one along [111], (C11 + 2 C12 + 4 C44)/3, equals (C11 − C12 − 2 C44)/6. -/
theorem longitudinal_modulus_110_sub_111 (C11 C12 C44 : ℝ) (hC11 : 0 < C11) (hC12 : 0 < C12) (hC44 : 0 < C44) :
    (C11 + C12 + 2 * C44) / 2 - (C11 + 2 * C12 + 4 * C44) / 3 = (C11 - C12 - 2 * C44) / 6 := by
  ring

end WaveModuliAndBulkModulusOf
